import Mathlib

/-!
# Regular-solution corrections to steady evaporation of a binary alloy

A thick binary alloy of a volatile solute A and a host B evaporates steadily into vacuum at constant temperature. The solid is a regular solution: x is the atomic fraction of A, and w * x * (1 - x) is the excess free energy per atom divided by k_BT, with w > 0. The tracer diffusivities of A and B are equal and independent of composition, and Darken's relation holds without a vacancy-wind term, so the interdiffusion coefficient is the tracer diffusivity times the thermodynamic factor 1 + d ln γ_A/d ln x, where γ_A is the activity coefficient of A. The bulk fraction of A is b, the local depletion is y = b − x, and s is b minus the surface fraction of A in the ideal solution. Corrections are relative changes from the ideal solution, to first order in w, at equal recession speed, bulk relative volatility and bulk interdiffusion coefficient.
-/

open Real

namespace RegularSolutionCorrectionsToSteadyEvaporation

/-- The excess free energy w x(1 − x) plus (1 − x) times its derivative with respect to x equals w(1 − x)², the logarithm of the activity coefficient of A. -/
theorem log_activity_coefficient_solute_from_excess_free_energy (x w : ℝ) (hx : 0 < x) (hw : 0 < w) :
    w * x * (1 - x) + (1 - x) * deriv (fun x ↦ w * x * (1 - x)) x = w * (1 - x) ^ 2 := by
  have hder : HasDerivAt (fun x ↦ w * x * (1 - x)) _ x :=
    ((hasDerivAt_id' _).const_mul w).fun_mul ((hasDerivAt_id' _).const_sub 1)
  rw [hder.deriv]
  ring

/-- The excess free energy w x(1 − x) minus x times its derivative with respect to x equals w x², the logarithm of the activity coefficient of B. -/
theorem log_activity_coefficient_host_from_excess_free_energy (x w : ℝ) (hx : 0 < x) (hw : 0 < w) :
    w * x * (1 - x) - x * deriv (fun x ↦ w * x * (1 - x)) x = w * x ^ 2 := by
  have hder : HasDerivAt (fun x ↦ w * x * (1 - x)) _ x :=
    ((hasDerivAt_id' _).const_mul w).fun_mul ((hasDerivAt_id' _).const_sub 1)
  rw [hder.deriv]
  ring

/-- For ln γ_A = w(1 − x)², the thermodynamic factor 1 + x d(ln γ_A)/dx equals 1 − 2w x(1 − x). -/
theorem thermodynamic_factor_of_regular_solution (x w : ℝ) (hx : 0 < x) (hw : 0 < w) :
    1 + x * deriv (fun x ↦ w * (1 - x) ^ 2) x = 1 - 2 * w * x * (1 - x) := by
  have hder : HasDerivAt (fun x ↦ w * (1 - x) ^ 2) _ x :=
    (((hasDerivAt_id' _).const_sub 1).fun_pow 2).const_mul w
  rw [hder.deriv]
  ring

/-- The thermodynamic factor at the fraction b − y equals its bulk value 1 − 2w b(1 − b) plus 2w y(1 − 2b + y). -/
theorem thermodynamic_factor_in_terms_of_depletion (w b y : ℝ) (hw : 0 < w) (hb : 0 < b) (hy : 0 < y) :
    1 - 2 * w * (b - y) * (1 - b + y) = 1 - 2 * w * b * (1 - b) + 2 * w * y * (1 - 2 * b + y) := by
  ring

/-- The product of the ideal surface fractions of A and B, b − s and 1 − b + s, equals b(1 − b) − (1 − 2b)s − s². -/
theorem surface_fraction_product_in_terms_of_depletion (b s : ℝ) (hb : 0 < b) (hs : 0 < s) :
    (b - s) * (1 - b + s) = b * (1 - b) - (1 - 2 * b) * s - s ^ 2 := by
  ring

/-- When the ideal surface depletion equals b, the first-order relative change in the amplitude of the deep exponential tail, 2w[b(1 − b) − b²/2], equals 2w b(1 − 3b/2). -/
theorem tail_amplitude_correction_at_full_surface_depletion (w b : ℝ) (hw : 0 < w) (hb : 0 < b) :
    2 * w * (b * (1 - b) - b ^ 2 / 2) = 2 * w * b * (1 - 3 * b / 2) := by
  ring

/-- When the ideal surface depletion equals b, the first-order relative change in the depletion integrated over depth, 2w[b(1 − b) − (1 − 2b)b/2 − 2b²/3], equals w b(1 − 4b/3). -/
theorem missing_solute_correction_at_full_surface_depletion (w b : ℝ) (hw : 0 < w) (hb : 0 < b) :
    2 * w * (b * (1 - b) - (1 - 2 * b) * b / 2 - 2 * b ^ 2 / 3) = w * b * (1 - 4 * b / 3) := by
  ring

end RegularSolutionCorrectionsToSteadyEvaporation
